import Mathlib

/-!
# A tensioned ribbon stuck to a substrate at midspan

A ribbon of thickness h and Young's modulus Y, clamped across a span L, adheres at midspan to a rigid substrate a distance gs below. It is a small-slope Euler–Bernoulli beam with bending stiffness B and tension Ts; the contact is frictionless. Forces and energies are per width.

Each free side has length sf, with y running from the clamp (0) to the contact edge (sf). The bending length is ell = √(B/Ts), xs = sf/(2·ell), and Ds = 1 − tanh(xs)/xs. Us is the energy stored in one free side, and Rs = −dUs/dsf is the energy release rate of one edge at fixed tension. The formulas for the deflection, Us and Rs are taken as given.

For stretching, Tz is the straight ribbon's tension, Dl the length gained by both sides together, Kz = Yh/L the stretching stiffness, and Ts any positive trial tension.
-/

open Real

namespace ATensionedRibbonStuckToA

/-- The downward deflection w(y) = gs/2 + a·[y − sf/2 − ell·sinh((y − sf/2)/ell)/cosh(xs)], with a = gs/(sf·Ds), has zero slope at the contact edge y = sf. This is written as w′(sf) + gs = gs. -/
theorem deflection_slope_vanishes_at_contact_edge (sf ell gs : ℝ) (hsf : 0 < sf) (hell : 0 < ell) (hgs : 0 < gs)
    (hne : sf * (1 - tanh (sf / (2 * ell)) / (sf / (2 * ell))) ≠ 0) :
    deriv (fun y ↦ gs / 2 + gs / (sf * (1 - tanh (sf / (2 * ell)) / (sf / (2 * ell)))) * (y - sf / 2 - ell * sinh ((y - sf / 2) / ell) / cosh (sf / (2 * ell)))) sf + gs = gs := by
  have hder : HasDerivAt (fun y ↦ gs / 2 + gs / (sf * (1 - tanh (sf / (2 * ell)) / (sf / (2 * ell)))) * (y - sf / 2 - ell * sinh ((y - sf / 2) / ell) / cosh (sf / (2 * ell)))) _ sf :=
    ((((hasDerivAt_id' _).sub_const (sf / 2)).fun_sub (((((hasDerivAt_id' _).sub_const (sf / 2)).div_const ell).sinh.const_mul ell).div_const (cosh (sf / (2 * ell))))).const_mul (gs / (sf * (1 - tanh (sf / (2 * ell)) / (sf / (2 * ell)))))).const_add (gs / 2)
  rw [hder.deriv]
  field_simp
  ring

/-- Given the stored energy Us = Ts·gs²/(2·sf·Ds) and the release rate Rs = Ts·gs²·tanh²(xs)/(2·sf²·Ds²), their ratio Us/Rs equals sf·Ds/tanh²(xs). -/
theorem stored_energy_over_release_rate (sf ell Ts gs xs Ds Rs Us : ℝ) (hsf : 0 < sf) (hell : 0 < ell) (hTs : 0 < Ts)
    (hgs : 0 < gs) (hne : 2 * sf ^ 2 * Ds ^ 2 ≠ 0) (hne1 : 2 * sf * Ds ≠ 0) (hne2 : Rs ≠ 0)
    (exs : xs = sf / (2 * ell)) (eDs : Ds = 1 - tanh xs / xs)
    (eRs : Rs = Ts * gs ^ 2 * (tanh xs) ^ 2 / (2 * sf ^ 2 * Ds ^ 2))
    (eUs : Us = Ts * gs ^ 2 / (2 * sf * Ds)) :
    Us / Rs = sf * Ds / (tanh xs) ^ 2 := by
  subst eUs eRs eDs exs
  field_simp

/-- For positive Ts, Tz, Dl and Kz, the work of stretching Tz·Dl + Kz·Dl²/2 equals Ts·Dl − (Ts − Tz)²/(2·Kz) plus the square term (Ts − Tz − Kz·Dl)²/(2·Kz). -/
theorem stretching_work_completed_square (Ts Tz Dl Kz : ℝ) (hTs : 0 < Ts) (hTz : 0 < Tz) (hDl : 0 < Dl) (hKz : 0 < Kz) :
    Tz * Dl + Kz * Dl ^ 2 / 2 = Ts * Dl - (Ts - Tz) ^ 2 / (2 * Kz) + (Ts - Tz - Kz * Dl) ^ 2 / (2 * Kz) := by
  field_simp
  ring

end ATensionedRibbonStuckToA
